import Mathlib

/-!
# Collective coordinates for three atoms moving along [111] in a bcc crystal

A periodic cell of a monatomic bcc crystal holds three atoms, one on each of three successive (111) planes. They move along [111] only, all periodic images move with their atom, and the centre of mass is held fixed. u1, u2 and u3 are the displacements of the atoms from their mean positions. Q1 and Q2 are the two remaining collective coordinates, which are lengths without mass weighting. The premises express the displacements through them: u1 = −Q1/√2 − Q2/√6, u2 = Q1/√2 − Q2/√6 and u3 = 2·Q2/√6. The relative displacements of neighbouring planes, taken cyclically, are u2 − u1, u3 − u2 and u1 − u3, and cub is the sum of their cubes.
-/

open Real

namespace CollectiveCoordinatesForThreeAtomsMoving

/-- The sum of the squared displacements of the three atoms equals Q1² + Q2². -/
theorem sum_sq_displacements_eq_sum_sq_collective_coordinates (Q1 Q2 u1 u2 u3 : ℝ) (eu1 : u1 = (-Q1) / √2 - Q2 / √6) (eu2 : u2 = Q1 / √2 - Q2 / √6)
    (eu3 : u3 = 2 * Q2 / √6) :
    u1 ^ 2 + u2 ^ 2 + u3 ^ 2 = Q1 ^ 2 + Q2 ^ 2 := by
  subst eu3 eu2 eu1
  grind

/-- The sum of the squared relative displacements of neighbouring planes is 3(Q1² + Q2²). -/
theorem sum_sq_relative_displacements_eq_three_mul_sum_sq (Q1 Q2 u1 u2 u3 : ℝ) (eu1 : u1 = (-Q1) / √2 - Q2 / √6) (eu2 : u2 = Q1 / √2 - Q2 / √6)
    (eu3 : u3 = 2 * Q2 / √6) :
    (u2 - u1) ^ 2 + (u3 - u2) ^ 2 + (u1 - u3) ^ 2 = 3 * (Q1 ^ 2 + Q2 ^ 2) := by
  subst eu3 eu2 eu1
  grind

/-- The sum of the cubed relative displacements of neighbouring planes is (3/√2)(Q1³ − 3·Q1·Q2²). -/
theorem sum_cubes_relative_displacements_in_collective_coordinates (Q1 Q2 u1 u2 u3 cub : ℝ) (eu1 : u1 = (-Q1) / √2 - Q2 / √6) (eu2 : u2 = Q1 / √2 - Q2 / √6)
    (eu3 : u3 = 2 * Q2 / √6) (ecub : cub = (u2 - u1) ^ 3 + (u3 - u2) ^ 3 + (u1 - u3) ^ 3) :
    cub = 3 / √2 * (Q1 ^ 3 - 3 * Q1 * Q2 ^ 2) := by
  subst ecub eu3 eu2 eu1
  grind

end CollectiveCoordinatesForThreeAtomsMoving
